import Mathlib

/-!
# Joule heating of a silicon xylophone-bar magnetometer: temperature rise at a support and at the middle

A silicon bar is supported at the two nodes of its lowest free–free bending mode. The supports are also the electrical leads, and an alternating current of rms value I flows between them. The current density is uniform, the supports are held at ambient temperature, the surfaces are thermally insulating, and the thermal conductivity and the electrical resistivity ρₑ are constant.

In the theorems, ks is the thermal conductivity, As is the cross-sectional area, gs is the product ρₑI², and Ls is the length of the current-carrying segment between the supports. All four are positive. With x measured along the bar from its middle, the supports lie at x = ±Ls/2. The time-averaged temperature rise between them is taken as given:

θ(x) = gs/(2·ks·As²) · (Ls²/4 − x²).

The theorems evaluate this profile at two points.
-/

open Real

namespace JouleHeatingOfASiliconXylophone

/-- The parabolic temperature rise θ(x) is zero at the support x = Ls/2. -/
theorem temperature_rise_vanishes_at_support (ks As gs Ls : ℝ) (hks : 0 < ks) (hAs : 0 < As) (hgs : 0 < gs) (hLs : 0 < Ls) :
    gs / (2 * ks * As ^ 2) * (Ls ^ 2 / 4 - (Ls / 2) ^ 2) = 0 := by
  ring

/-- At the middle of the bar, x = 0, the parabolic temperature rise equals gs·Ls²/(8·ks·As²). -/
theorem temperature_rise_at_middle_of_bar (ks As gs Ls : ℝ) (hks : 0 < ks) (hAs : 0 < As) (hgs : 0 < gs) (hLs : 0 < Ls) :
    gs / (2 * ks * As ^ 2) * (Ls ^ 2 / 4 - 0 ^ 2) = gs * Ls ^ 2 / (8 * ks * As ^ 2) := by
  ring

end JouleHeatingOfASiliconXylophone
